import Mathlib

/-!
# SETTLE: the linear equations for the last rotation angle of a rigid triatomic

SETTLE restores a rigid isosceles triatomic's shape after an unconstrained Verlet step. Relative to the respective centres of mass, the old positions are (Xᵢ, Yᵢ, 0), with x along the base and y towards the apex, and the unconstrained positions are (xᵢ, yᵢ, zᵢ). The new triangle is the old one rotated by ψ about y, φ about x, then θ about z. Constraint forces act along the old sides, so their torque vanishes: α sin θ + β cos θ = γ.

With masses mᵢ and the old triangle's moments of inertia I_x, I_y:
als is α = I_x cos φ + I_y cos ψ,
bes is β = I_y sin φ sin ψ,
gas is γ = Σ mᵢ(Xᵢyᵢ − Yᵢxᵢ),
des is δ = √(α² + β² − γ²).
sns = (αγ − βδ)/(α² + β²) and cns = (βγ + αδ)/(α² + β²) are SETTLE's expressions for sin θ and cos θ.
-/

open Real

namespace SettleTheLinearEquationsForThe

/-- For positive α, β and γ, SETTLE's expressions sns and cns for sin θ and cos θ satisfy the zero-torque equation α·sns + β·cns = γ. -/
theorem settle_expressions_satisfy_torque_equation (als bes gas des cns sns : ℝ) (hals : 0 < als) (hbes : 0 < bes) (hgas : 0 < gas)
    (edes : des = √(als ^ 2 + bes ^ 2 - gas ^ 2))
    (ecns : cns = (bes * gas + als * des) / (als ^ 2 + bes ^ 2))
    (esns : sns = (als * gas - bes * des) / (als ^ 2 + bes ^ 2)) :
    als * sns + bes * cns = gas := by
  subst esns ecns edes
  field_simp
  ring

/-- For positive α, β and γ, SETTLE's expressions sns and cns for sin θ and cos θ satisfy the second linear equation α·cns − β·sns = δ. -/
theorem settle_expressions_satisfy_delta_equation (als bes gas des cns sns : ℝ) (hals : 0 < als) (hbes : 0 < bes) (hgas : 0 < gas)
    (edes : des = √(als ^ 2 + bes ^ 2 - gas ^ 2))
    (ecns : cns = (bes * gas + als * des) / (als ^ 2 + bes ^ 2))
    (esns : sns = (als * gas - bes * des) / (als ^ 2 + bes ^ 2)) :
    als * cns - bes * sns = des := by
  subst esns ecns edes
  field_simp
  ring

end SettleTheLinearEquationsForThe
